import Mathlib

/-!
# Bruggeman model of porous silicon: the mixing condition and the response to grain permittivity

Porous silicon is modelled as a mixture of spherical silicon grains and empty pores, with quasi-static fields and the symmetric Bruggeman condition. P is the porosity, the volume fraction of the pores. The complex conductivities of the effective medium and of the pores, each divided by that of silicon, are u and q; here both are taken as positive real numbers. The symbol d stands for 3P − 2, the porosity parameter that vanishes at P = 2/3, and is taken as positive where it appears.

For lossless grains, ee is the relative permittivity of the silicon and es8 = (Bs + Rs)/4 that of the effective medium, with Bs = 1 + d − d·ee and Rs = √(Bs² + 8·ee). Gs denotes the expression (1 − d·es8)/Rs.
-/

open Real

namespace BruggemanModelOfPorousSiliconThe

/-- The Bruggeman sum for silicon grains and pores equals −(2u² − bu − q) divided by (1 + 2u)(q + 2u), where b = 2 − 3P + (3P − 1)q. -/
theorem bruggeman_sum_eq_quadratic_over_denominators (P q u : ℝ) (hP : 0 < P) (hq : 0 < q) (hu : 0 < u) :
    (1 - P) * (1 - u) / (1 + 2 * u) + P * (q - u) / (q + 2 * u) = (-(2 * u ^ 2 - (2 - 3 * P + (3 * P - 1) * q) * u - q)) / ((1 + 2 * u) * (q + 2 * u)) := by
  field_simp
  ring

/-- With d = 3P − 2, the product (1 − d)(2 + d) equals 9P(1 − P). -/
theorem threshold_parameter_product_eq_porosity_product (P : ℝ) (hP : 0 < P) :
    (1 - (3 * P - 2)) * (2 + (3 * P - 2)) = 9 * P * (1 - P) := by
  ring

/-- The derivative of the effective permittivity with respect to the grain permittivity ee, at fixed porosity, is Gs = (1 − d·es8)/Rs. -/
theorem deriv_effective_permittivity_wrt_grain_permittivity (d ee Bs Rs es8 Gs : ℝ) (hd : 0 < d) (hee : 0 < ee) (hne : Rs ≠ 0)
    (eBs : Bs = 1 + d - d * ee) (eRs : Rs = √(Bs ^ 2 + 8 * ee)) (ees8 : es8 = (Bs + Rs) / 4)
    (eGs : Gs = (1 - d * es8) / Rs) :
    deriv (fun ee ↦ (1 + d - d * ee + √((1 + d - d * ee) ^ 2 + 8 * ee)) / 4) ee = Gs := by
  subst eGs ees8 eRs eBs
  have hder : HasDerivAt (fun ee ↦ (1 + d - d * ee + √((1 + d - d * ee) ^ 2 + 8 * ee)) / 4) _ ee :=
    ((((hasDerivAt_id' _).const_mul d).const_sub (1 + d)).fun_add ((((((hasDerivAt_id' _).const_mul d).const_sub (1 + d)).fun_pow 2).fun_add ((hasDerivAt_id' _).const_mul 8)).sqrt (by positivity))).div_const 4
  rw [hder.deriv]
  field_simp
  ring

/-- At grain permittivity 1, the derivative of the effective permittivity with respect to the grain permittivity is (1 − d)/3, which is the silicon volume fraction 1 − P. -/
theorem deriv_effective_permittivity_at_unit_grain_permittivity (d : ℝ) (hd : 0 < d) :
    deriv (fun ee ↦ (1 + d - d * ee + √((1 + d - d * ee) ^ 2 + 8 * ee)) / 4) 1 = (1 - d) / 3 := by
  have hder : HasDerivAt (fun ee ↦ (1 + d - d * ee + √((1 + d - d * ee) ^ 2 + 8 * ee)) / 4) _ 1 :=
    ((((hasDerivAt_id' _).const_mul d).const_sub (1 + d)).fun_add ((((((hasDerivAt_id' _).const_mul d).const_sub (1 + d)).fun_pow 2).fun_add ((hasDerivAt_id' _).const_mul 8)).sqrt (by positivity))).div_const 4
  rw [hder.deriv]
  simp
  ring

end BruggemanModelOfPorousSiliconThe
